import Mathlib

/-!
# Width of the Schottky region in the Brouwer diagram of an oxide MO: counting defects versus counting charges

An undoped oxide MO in equilibrium with O₂ contains dilute, doubly charged metal and oxygen vacancies (concentrations VM and [V_O]), electrons (nn) and holes (pp). With P the oxygen pressure divided by a standard pressure, mass action gives KS = VM·[V_O] (Schottky pairs), KI = nn·pp (electron–hole pairs) and KR = [V_O]·nn²·√P (reduction). The stoichiometric point is P₀ = KR²/(KS·KI²).

For 4·KS ≫ KI, the Brouwer diagram has a Schottky region where the vacancies balance each other. Its edges are the pressures where the straight-line approximations of neighbouring regions meet; its width is upper edge divided by lower edge. Charge neutrality, 2[V_O] + pp = 2·VM + nn, gives the edges KR²/(16·KS³) and 16·KR²·KS/KI⁴. The faulty balance [V_O] + pp = VM + nn, which counts defects instead of charges, gives KR²/KS³ and KR²·KS/KI⁴. The theorems take these expressions as given; all variables are positive.
-/

open Real

namespace WidthOfTheSchottkyRegionIn

/-- The upper edge KR²·KS/KI⁴ divided by the lower edge KR²/KS³, both from the faulty balance, equals (KS/KI)⁴. -/
theorem schottky_width_from_faulty_balance (KS KI KR : ℝ) (hKS : 0 < KS) (hKI : 0 < KI) (hKR : 0 < KR) :
    KR ^ 2 * KS / KI ^ 4 / (KR ^ 2 / KS ^ 3) = (KS / KI) ^ 4 := by
  field_simp

/-- With the oxygen vacancy concentration [V_O] = VM + nn − pp from the faulty balance, the charge density in units of the elementary charge, 2[V_O] + pp − 2·VM − nn, equals nn − pp. -/
theorem net_charge_under_faulty_balance (VM nn pp : ℝ) (hVM : 0 < VM) (hnn : 0 < nn) (hpp : 0 < pp) :
    2 * (VM + nn - pp) + pp - 2 * VM - nn = nn - pp := by
  ring

/-- The upper edge 16·KR²·KS/KI⁴ divided by the lower edge KR²/(16·KS³), both from charge neutrality, equals (4·KS/KI)⁴. -/
theorem schottky_width_from_charge_neutrality (KS KI KR : ℝ) (hKS : 0 < KS) (hKI : 0 < KI) (hKR : 0 < KR) :
    16 * KR ^ 2 * KS / KI ^ 4 / (KR ^ 2 / (16 * KS ^ 3)) = (4 * KS / KI) ^ 4 := by
  field_simp
  ring

/-- The lower edge KR²/(16·KS³) from charge neutrality equals the stoichiometric pressure P₀ = KR²/(KS·KI²) divided by (4·KS/KI)², the square root of the width. -/
theorem lower_edge_eq_stoichiometric_pressure_div_sqrt_width (KS KI KR : ℝ) (hKS : 0 < KS) (hKI : 0 < KI) (hKR : 0 < KR) :
    KR ^ 2 / (16 * KS ^ 3) = KR ^ 2 / (KS * KI ^ 2) * (1 / (4 * KS / KI) ^ 2) := by
  field_simp
  ring

end WidthOfTheSchottkyRegionIn
